import Mathlib

/-!
# Error propagation for aerosol coagulation in a duct

An aerosol in steady plug flow at constant gas density changes only by coagulation, with events at the rate KN²/2 per gas volume (N number concentration, K constant kernel). Two ports, a upstream and b downstream, have residence times ta, tb since the inlet and reciprocal concentrations ya, yb (1/N). Their concentration errors are independent, with the same relative standard uncertainty r.

Nsy is the inlet concentration inferred from both ports, gsy = ya·Nsy its ratio to the concentration at a, and rr the concentration at a divided by that at b. Ha and Hb are the moment ratios H = M₀M₂/M₁² at the ports, with Mₖ the k-th moment of particle volume. z is the geometric standard deviation of diameter for the log-normal population with the same M₀, M₁, M₂. Tsy is the time from port a until H reaches a chosen value Hc.
-/

open Real

namespace ErrorPropagationForAerosolCoagulationIn

/-- The first-order variance of the inferred inlet concentration, divided by r², is Nsy⁴((tb·ya)² + (ta·yb)²)/(tb − ta)². -/
theorem inlet_concentration_variance (ya yb ta tb Nsy : ℝ) (hya : 0 < ya) (hyb : 0 < yb) (hta : 0 < ta) (htb : 0 < tb)
    (hne : tb * ya - ta * yb ≠ 0) (hne1 : (tb - ta) ^ 2 ≠ 0)
    (eNsy : Nsy = (tb - ta) / (tb * ya - ta * yb)) :
    (ya * deriv (fun ya ↦ (tb - ta) / (tb * ya - ta * yb)) ya) ^ 2 + (yb * deriv (fun yb ↦ (tb - ta) / (tb * ya - ta * yb)) yb) ^ 2 = Nsy ^ 4 * ((tb * ya) ^ 2 + (ta * yb) ^ 2) / (tb - ta) ^ 2 := by
  subst eNsy
  have hder1 : HasDerivAt (fun ya ↦ (tb - ta) / (tb * ya - ta * yb)) _ ya :=
    (hasDerivAt_const _ (tb - ta)).fun_div (((hasDerivAt_id' _).const_mul tb).sub_const (ta * yb)) hne
  have hder2 : HasDerivAt (fun yb ↦ (tb - ta) / (tb * ya - ta * yb)) _ yb :=
    (hasDerivAt_const _ (tb - ta)).fun_div (((hasDerivAt_id' _).const_mul ta).const_sub (tb * ya)) hne
  rw [hder1.deriv, hder2.deriv]
  field_simp
  ring

/-- The first-order covariance of the inferred kernel 2(yb − ya)/(tb − ta) and the inferred inlet concentration, divided by r², is 2Nsy²(tb·ya² + ta·yb²)/(tb − ta)². -/
theorem kernel_inlet_concentration_covariance (ya yb ta tb Nsy : ℝ) (hya : 0 < ya) (hyb : 0 < yb) (hta : 0 < ta) (htb : 0 < tb)
    (hne : tb * ya - ta * yb ≠ 0) (hne1 : tb - ta ≠ 0) (hne2 : (tb - ta) ^ 2 ≠ 0)
    (eNsy : Nsy = (tb - ta) / (tb * ya - ta * yb)) :
    ya ^ 2 * deriv (fun ya ↦ 2 * (yb - ya) / (tb - ta)) ya * deriv (fun ya ↦ (tb - ta) / (tb * ya - ta * yb)) ya + yb ^ 2 * deriv (fun yb ↦ 2 * (yb - ya) / (tb - ta)) yb * deriv (fun yb ↦ (tb - ta) / (tb * ya - ta * yb)) yb = 2 * Nsy ^ 2 * (tb * ya ^ 2 + ta * yb ^ 2) / (tb - ta) ^ 2 := by
  subst eNsy
  have hder1 : HasDerivAt (fun ya ↦ 2 * (yb - ya) / (tb - ta)) _ ya :=
    (((hasDerivAt_id' _).const_sub yb).const_mul 2).div_const (tb - ta)
  have hder2 : HasDerivAt (fun ya ↦ (tb - ta) / (tb * ya - ta * yb)) _ ya :=
    (hasDerivAt_const _ (tb - ta)).fun_div (((hasDerivAt_id' _).const_mul tb).sub_const (ta * yb)) hne
  have hder3 : HasDerivAt (fun yb ↦ 2 * (yb - ya) / (tb - ta)) _ yb :=
    (((hasDerivAt_id' _).sub_const ya).const_mul 2).div_const (tb - ta)
  have hder4 : HasDerivAt (fun yb ↦ (tb - ta) / (tb * ya - ta * yb)) _ yb :=
    (hasDerivAt_const _ (tb - ta)).fun_div (((hasDerivAt_id' _).const_mul ta).const_sub (tb * ya)) hne
  rw [hder1.deriv, hder2.deriv, hder3.deriv, hder4.deriv]
  field_simp
  ring

/-- The moment ratio H = exp(9 ln² z) has the derivative 18H ln z / z with respect to the matched width z. -/
theorem deriv_moment_ratio_wrt_width (z : ℝ) (hz : 0 < z) :
    deriv (fun z ↦ exp (9 * (log z) ^ 2)) z = 18 * exp (9 * (log z) ^ 2) * log z / z := by
  have hder : HasDerivAt (fun z ↦ exp (9 * (log z) ^ 2)) _ z :=
    ((((hasDerivAt_id' _).log (by positivity)).fun_pow 2).const_mul 9).exp
  rw [hder.deriv]
  ring

/-- For the inlet moment ratio inferred from Ha, the concentration errors contribute 2((Ha − 2)·gsy²·ta·(yb/ya)/(tb − ta))² to the first-order variance, in units of r². -/
theorem inlet_ratio_variance_from_concentrations_upstream (ya yb ta tb Ha Nsy gsy : ℝ) (hya : 0 < ya) (hyb : 0 < yb) (hta : 0 < ta) (htb : 0 < tb)
    (hHa : 0 < Ha) (hne : tb * ya - ta * yb ≠ 0) (hne1 : tb - ta ≠ 0)
    (eNsy : Nsy = (tb - ta) / (tb * ya - ta * yb)) (egsy : gsy = ya * Nsy) :
    (ya * deriv (fun ya ↦ 2 + (Ha - 2) * ya * ((tb - ta) / (tb * ya - ta * yb))) ya) ^ 2 + (yb * deriv (fun yb ↦ 2 + (Ha - 2) * ya * ((tb - ta) / (tb * ya - ta * yb))) yb) ^ 2 = 2 * ((Ha - 2) * gsy ^ 2 * ta * (yb / ya) / (tb - ta)) ^ 2 := by
  subst egsy eNsy
  have hder1 : HasDerivAt (fun ya ↦ 2 + (Ha - 2) * ya * ((tb - ta) / (tb * ya - ta * yb))) _ ya :=
    (((hasDerivAt_id' _).const_mul (Ha - 2)).fun_mul ((hasDerivAt_const _ (tb - ta)).fun_div (((hasDerivAt_id' _).const_mul tb).sub_const (ta * yb)) hne)).const_add 2
  have hder2 : HasDerivAt (fun yb ↦ 2 + (Ha - 2) * ya * ((tb - ta) / (tb * ya - ta * yb))) _ yb :=
    (((hasDerivAt_const _ (tb - ta)).fun_div (((hasDerivAt_id' _).const_mul ta).const_sub (tb * ya)) hne).const_mul ((Ha - 2) * ya)).const_add 2
  rw [hder1.deriv, hder2.deriv]
  field_simp
  ring

/-- For the inlet moment ratio inferred from Hb, the concentration errors contribute 2((Hb − 2)·gsy²·tb·(yb/ya)/(tb − ta))² to the first-order variance, in units of r². -/
theorem inlet_ratio_variance_from_concentrations_downstream (ya yb ta tb Hb Nsy gsy : ℝ) (hya : 0 < ya) (hyb : 0 < yb) (hta : 0 < ta) (htb : 0 < tb)
    (hHb : 0 < Hb) (hne : tb * ya - ta * yb ≠ 0) (hne1 : tb - ta ≠ 0)
    (eNsy : Nsy = (tb - ta) / (tb * ya - ta * yb)) (egsy : gsy = ya * Nsy) :
    (ya * deriv (fun ya ↦ 2 + (Hb - 2) * yb * ((tb - ta) / (tb * ya - ta * yb))) ya) ^ 2 + (yb * deriv (fun yb ↦ 2 + (Hb - 2) * yb * ((tb - ta) / (tb * ya - ta * yb))) yb) ^ 2 = 2 * ((Hb - 2) * gsy ^ 2 * tb * (yb / ya) / (tb - ta)) ^ 2 := by
  subst egsy eNsy
  have hder1 : HasDerivAt (fun ya ↦ 2 + (Hb - 2) * yb * ((tb - ta) / (tb * ya - ta * yb))) _ ya :=
    (((hasDerivAt_const _ (tb - ta)).fun_div (((hasDerivAt_id' _).const_mul tb).sub_const (ta * yb)) hne).const_mul ((Hb - 2) * yb)).const_add 2
  have hder2 : HasDerivAt (fun yb ↦ 2 + (Hb - 2) * yb * ((tb - ta) / (tb * ya - ta * yb))) _ yb :=
    (((hasDerivAt_id' _).const_mul (Hb - 2)).fun_mul ((hasDerivAt_const _ (tb - ta)).fun_div (((hasDerivAt_id' _).const_mul ta).const_sub (tb * ya)) hne)).const_add 2
  rw [hder1.deriv, hder2.deriv]
  field_simp
  ring

/-- The straight line of moment ratio against concentration through the two ports has the intercept (rr·Hb − Ha)/(rr − 1) at zero concentration. The derivative of this intercept with respect to rr is (Ha − Hb)/(rr − 1)². -/
theorem deriv_limiting_moment_ratio_wrt_concentration_ratio (Ha Hb rr : ℝ) (hHa : 0 < Ha) (hHb : 0 < Hb) (hrr : 0 < rr) (hne : rr - 1 ≠ 0)
    (hne1 : (rr - 1) ^ 2 ≠ 0) :
    deriv (fun rr ↦ (rr * Hb - Ha) / (rr - 1)) rr = (Ha - Hb) / (rr - 1) ^ 2 := by
  have hder : HasDerivAt (fun rr ↦ (rr * Hb - Ha) / (rr - 1)) _ rr :=
    (((hasDerivAt_id' _).mul_const Hb).sub_const Ha).fun_div ((hasDerivAt_id' _).sub_const 1) hne
  rw [hder.deriv]
  ring

/-- The derivative of the time Tsy with respect to the upstream moment ratio Ha, divided by Tsy, is 1/(Ha − Hc). -/
theorem relative_sensitivity_of_time_to_moment_ratio (ta tb Ha Hc rr Tsy : ℝ) (hta : 0 < ta) (htb : 0 < tb) (hHa : 0 < Ha) (hHc : 0 < Hc)
    (hrr : 0 < rr) (hne : (Hc - 2) * (rr - 1) ≠ 0) (hne1 : Tsy ≠ 0) (hne2 : Ha - Hc ≠ 0)
    (eTsy : Tsy = (tb - ta) * (Ha - Hc) / ((Hc - 2) * (rr - 1))) :
    deriv (fun Ha ↦ (tb - ta) * (Ha - Hc) / ((Hc - 2) * (rr - 1))) Ha / Tsy = 1 / (Ha - Hc) := by
  subst eTsy
  have hder : HasDerivAt (fun Ha ↦ (tb - ta) * (Ha - Hc) / ((Hc - 2) * (rr - 1))) _ Ha :=
    (((hasDerivAt_id' _).sub_const Hc).const_mul (tb - ta)).div_const ((Hc - 2) * (rr - 1))
  rw [hder.deriv]
  grind

/-- The logarithmic derivative of the time Tsy with respect to the logarithm of the concentration ratio rr is −rr/(rr − 1). -/
theorem logarithmic_sensitivity_of_time_to_concentration_ratio (ta tb Ha Hc rr Tsy : ℝ) (hta : 0 < ta) (htb : 0 < tb) (hHa : 0 < Ha) (hHc : 0 < Hc)
    (hrr : 0 < rr) (hne : (Hc - 2) * (rr - 1) ≠ 0) (hne1 : Tsy ≠ 0) (hne2 : rr - 1 ≠ 0)
    (eTsy : Tsy = (tb - ta) * (Ha - Hc) / ((Hc - 2) * (rr - 1))) :
    rr * deriv (fun rr ↦ (tb - ta) * (Ha - Hc) / ((Hc - 2) * (rr - 1))) rr / Tsy = (-rr) / (rr - 1) := by
  subst eTsy
  have hder : HasDerivAt (fun rr ↦ (tb - ta) * (Ha - Hc) / ((Hc - 2) * (rr - 1))) _ rr :=
    (hasDerivAt_const _ ((tb - ta) * (Ha - Hc))).fun_div (((hasDerivAt_id' _).sub_const 1).const_mul (Hc - 2)) hne
  rw [hder.deriv]
  grind

end ErrorPropagationForAerosolCoagulationIn
